import Mathlib

/-!
# Temperature profile of a current-carrying wire with Thomson heat: end values and slope

A homogeneous wire of length L occupies 0 ≤ x ≤ L and carries a steady, uniform current density J, counted positive along +x. Both ends are held at temperature T₀, and no heat passes through the sides. The thermal conductivity k, resistivity ρ and Thomson coefficient τ are constant. The temperature rise θ = T − T₀ obeys θ″ − aθ′ = −g, where a prime means d/dx, a = τJ/k, and g = ρJ²/k is the Joule heat per unit volume divided by k.

The theorems concern the profile

θ(x) = (g/a)·[x − L·(exp(ax) − 1)/(exp(aL) − 1)],

where x is the position along the wire. They assume L > 0, g > 0, a > 0 (that is, τJ > 0) and exp(aL) − 1 ≠ 0.
-/

open Real

namespace TemperatureProfileOfACurrentCarrying

/-- The temperature rise θ is zero at the end x = 0, stated in the form θ(0) + g = g. -/
theorem temperature_rise_vanishes_at_left_end (L a g : ℝ) (hL : 0 < L) (ha : 0 < a) (hg : 0 < g) (hne : exp (a * L) - 1 ≠ 0) :
    g / a * (0 - L * (exp (a * 0) - 1) / (exp (a * L) - 1)) + g = g := by
  norm_num

/-- The temperature rise θ is zero at the end x = L, stated in the form θ(L) + g = g. -/
theorem temperature_rise_vanishes_at_right_end (L a g : ℝ) (hL : 0 < L) (ha : 0 < a) (hg : 0 < g) (hne : exp (a * L) - 1 ≠ 0) :
    g / a * (L - L * (exp (a * L) - 1) / (exp (a * L) - 1)) + g = g := by
  field_simp
  ring

/-- At any position x > 0, the profile θ has the gradient dθ/dx = (g/a)·[1 − aL·exp(ax)/(exp(aL) − 1)]. -/
theorem temperature_gradient_of_profile (x L a g : ℝ) (hx : 0 < x) (hL : 0 < L) (ha : 0 < a) (hg : 0 < g)
    (hne : exp (a * L) - 1 ≠ 0) :
    deriv (fun x ↦ g / a * (x - L * (exp (a * x) - 1) / (exp (a * L) - 1))) x = g / a * (1 - a * L * exp (a * x) / (exp (a * L) - 1)) := by
  have hder : HasDerivAt (fun x ↦ g / a * (x - L * (exp (a * x) - 1) / (exp (a * L) - 1))) _ x :=
    ((hasDerivAt_id' _).fun_sub (((((hasDerivAt_id' _).const_mul a).exp.sub_const 1).const_mul L).div_const (exp (a * L) - 1))).const_mul (g / a)
  rw [hder.deriv]
  ring

end TemperatureProfileOfACurrentCarrying
